import Mathlib

/-!
# Transverse exchange in the uniform electron gas: two algebraic steps for the orbital currents

To order α², the orbital part of the transverse (Breit) exchange energy of a uniform electron gas involves the average of |k × l|²/|l − k|⁴ over pairs of wave vectors k = (kx, ky, kz) and l = (lx, ly, lz) in the Fermi sphere. In atomic units, the orbital current between these two plane waves has a single Fourier component J = (k + l)/2 at q = l − k, and qq denotes |q|². "Transverse" means perpendicular to q. For the angular average, t is the smaller of |k| and |l| divided by the larger, and w is the cosine of the angle between k and l. The averaged quantity is then t²(1 − w²)/y², where y = 1 + t² − 2tw runs from y₋ = (1 − t)² to y₊ = (1 + t)².
-/

open Real

namespace TransverseExchangeInTheUniformElectron

/-- For the plane-wave current J = (k + l)/2 and q = l − k, the quantity |q|²|J|² − (J·q)², which is |q|² times the squared transverse part of J, equals |k × l|². -/
theorem transverse_current_sq_mul_q_sq_eq_cross_product_sq (kx ky kz lx ly lz qq : ℝ) (eqq : qq = (lx - kx) ^ 2 + (ly - ky) ^ 2 + (lz - kz) ^ 2) :
    qq * ((kx + lx) ^ 2 + (ky + ly) ^ 2 + (kz + lz) ^ 2) / 4 - ((kx + lx) * (lx - kx) + (ky + ly) * (ly - ky) + (kz + lz) * (lz - kz)) ^ 2 / 4 = (ky * lz - kz * ly) ^ 2 + (kz * lx - kx * lz) ^ 2 + (kx * ly - ky * lx) ^ 2 := by
  subst eqq
  ring

/-- For t > 0, the numerator t²(1 − w²) of the angular integrand equals (y − y₋)(y₊ − y)/4, where y = 1 + t² − 2tw and y± = (1 ± t)². -/
theorem angular_numerator_factors_at_substitution_limits (t w : ℝ) (ht : 0 < t) :
    (1 + t ^ 2 - 2 * t * w - (1 - t) ^ 2) * ((1 + t) ^ 2 - (1 + t ^ 2 - 2 * t * w)) / 4 = t ^ 2 * (1 - w ^ 2) := by
  ring

end TransverseExchangeInTheUniformElectron
